import Mathlib

/-!
# Double tangent to the model entropy of a melting metal grain

A model metal grain has energy per atom u, measured from the middle of its melting region. Its entropy per atom, in units of k_B and up to a constant, is assumed to be

s(u) = B·u − C·((u/W)² − 1)², for −2W ≤ u ≤ 2W.

Here B = 1/(k_B T_t) is the inverse temperature at the melting temperature T_t, W is half the width of the melting region in energy per atom, and C is the dimensionless depth of the dip of s below the line B·u at u = 0. All three are positive. The theorems check the double-tangent condition at the energies u = −W and u = W: the slope of s at each of them and the slope of the chord between them all equal B.
-/

open Real

namespace DoubleTangentToTheModelEntropy

/-- At the energy u = −W, the derivative of the entropy s with respect to u equals the inverse melting temperature B. -/
theorem entropy_slope_at_lower_contact_eq_inverse_melting_temperature (W C B : ℝ) (hW : 0 < W) (hC : 0 < C) (hB : 0 < B) :
    deriv (fun u ↦ B * u - C * ((u / W) ^ 2 - 1) ^ 2) (-W) = B := by
  have hder : HasDerivAt (fun u ↦ B * u - C * ((u / W) ^ 2 - 1) ^ 2) _ (-W) :=
    ((hasDerivAt_id' _).const_mul B).fun_sub ((((((hasDerivAt_id' _).div_const W).fun_pow 2).sub_const 1).fun_pow 2).const_mul C)
  rw [hder.deriv]
  field_simp
  ring

/-- At the energy u = W, the derivative of the entropy s with respect to u equals the inverse melting temperature B. -/
theorem entropy_slope_at_upper_contact_eq_inverse_melting_temperature (W C B : ℝ) (hW : 0 < W) (hC : 0 < C) (hB : 0 < B) :
    deriv (fun u ↦ B * u - C * ((u / W) ^ 2 - 1) ^ 2) W = B := by
  have hder : HasDerivAt (fun u ↦ B * u - C * ((u / W) ^ 2 - 1) ^ 2) _ W :=
    ((hasDerivAt_id' _).const_mul B).fun_sub ((((((hasDerivAt_id' _).div_const W).fun_pow 2).sub_const 1).fun_pow 2).const_mul C)
  rw [hder.deriv]
  field_simp
  ring

/-- The chord of the entropy between u = −W and u = W has slope (s(W) − s(−W))/(2W) equal to the inverse melting temperature B. -/
theorem entropy_chord_slope_eq_inverse_melting_temperature (W C B : ℝ) (hW : 0 < W) (hC : 0 < C) (hB : 0 < B) :
    (B * W - C * ((W / W) ^ 2 - 1) ^ 2 - (B * (-W) - C * (((-W) / W) ^ 2 - 1) ^ 2)) / (2 * W) = B := by
  field_simp
  ring

end DoubleTangentToTheModelEntropy
